import Mathlib

/-!
# Electron number and orbital size in a model of the arsenic antisite in GaAs

An arsenic antisite in GaAs is modelled as a point core of charge Z, in elementary charges, binding nel electrons; nel may be fractional. All electrons share a normalised orbital proportional to exp(−s·r/a), where r is the distance from the core and the dimensionless number s sets how compact the orbital is. Two elementary charges at distance r have the screened interaction energy κ/r. With the model electron mass m, the length a is ħ²/(mκ) and the energy scale w is ħ²/(2ma²). The total energy is taken as kinetic energy, core attraction and Hartree repulsion, without exchange-correlation: w·(nel·s² − 2·Z·nel·s + 5·nel²·s/8). Inserting s = Z − 5·nel/16 gives the energy −w·nel·(Z − 5·nel/16)².
-/

open Real

namespace ElectronNumberAndOrbitalSizeIn

/-- At a fixed number of electrons, the derivative of the total energy with respect to the orbital compactness s is zero at s = Z − 5·nel/16. -/
theorem energy_stationary_in_orbital_compactness (nel Z w : ℝ) (hnel : 0 < nel) (hZ : 0 < Z) (hw : 0 < w) :
    deriv (fun s ↦ w * (nel * s ^ 2 - 2 * Z * nel * s + 5 * nel ^ 2 * s / 8)) (Z - 5 * nel / 16) = 0 := by
  have hder : HasDerivAt (fun s ↦ w * (nel * s ^ 2 - 2 * Z * nel * s + 5 * nel ^ 2 * s / 8)) _ (Z - 5 * nel / 16) :=
    (((((hasDerivAt_id' _).fun_pow 2).const_mul nel).fun_sub ((hasDerivAt_id' _).const_mul (2 * Z * nel))).fun_add (((hasDerivAt_id' _).const_mul (5 * nel ^ 2)).div_const 8)).const_mul w
  rw [hder.deriv]
  ring

/-- The derivative of the energy −w·nel·(Z − 5·nel/16)² with respect to the number of electrons nel is −w·(Z − 5·nel/16)·(Z − 15·nel/16). -/
theorem deriv_relaxed_energy_wrt_electron_number (nel Z w : ℝ) (hnel : 0 < nel) (hZ : 0 < Z) (hw : 0 < w) :
    deriv (fun nel ↦ (-w) * nel * (Z - 5 * nel / 16) ^ 2) nel = (-w) * (Z - 5 * nel / 16) * (Z - 15 * nel / 16) := by
  have hder : HasDerivAt (fun nel ↦ (-w) * nel * (Z - 5 * nel / 16) ^ 2) _ nel :=
    ((hasDerivAt_id' _).const_mul (-w)).fun_mul (((((hasDerivAt_id' _).const_mul 5).div_const 16).const_sub Z).fun_pow 2)
  rw [hder.deriv]
  ring

end ElectronNumberAndOrbitalSizeIn
